import Mathlib

/-!
# Decay of hydrogen atom density in a tube with wall and volume recombination

Dilute hydrogen atoms from a remote plasma cross a tube of radius R in steady plug flow, without axial diffusion, at constant temperature and total gas density N. They are lost at the wall with probability γ per strike and by H + H + M → H₂ + M at the volume rate kn²N. Their density n obeys dn/dt = −an − bn².

Here aa is the wall loss rate a = γv̄/(2R), with v̄ the mean atomic speed; bb is b = 2kN; tt is the time t since entering the tube; nn is the inlet density n₀; nsol is the density at time tt. Further, xx is x, the product of a and the transit time, and ff is f(x) = x/(eˣ − 1), the ratio of the source-independent ceiling on atom delivery to the ceiling with volume loss alone.
-/

open Real

namespace DecayOfHydrogenAtomDensityIn

/-- For positive a, b, n₀ and t, the density n(t) = n₀·exp(−at) / (1 + (bn₀/a)(1 − exp(−at))) satisfies the loss equation dn/dt = −an − bn². -/
theorem density_profile_satisfies_loss_equation (aa bb tt nn nsol : ℝ) (haa : 0 < aa) (hbb : 0 < bb) (htt : 0 < tt) (hnn : 0 < nn)
    (hne : 1 + bb * nn / aa * (1 - exp ((-aa) * tt)) ≠ 0)
    (ensol : nsol = nn * exp ((-aa) * tt) / (1 + bb * nn / aa * (1 - exp ((-aa) * tt)))) :
    deriv (fun tt ↦ nn * exp ((-aa) * tt) / (1 + bb * nn / aa * (1 - exp ((-aa) * tt)))) tt = (-aa) * nsol - bb * nsol ^ 2 := by
  subst ensol
  have hder : HasDerivAt (fun tt ↦ nn * exp ((-aa) * tt) / (1 + bb * nn / aa * (1 - exp ((-aa) * tt)))) _ tt :=
    (((hasDerivAt_id' _).const_mul (-aa)).exp.const_mul nn).fun_div (((((hasDerivAt_id' _).const_mul (-aa)).exp.const_sub 1).const_mul (bb * nn / aa)).const_add 1) hne
  rw [hder.deriv]
  field_simp

/-- At t = 0, the density n₀·exp(−at) / (1 + (bn₀/a)(1 − exp(−at))) equals the inlet density n₀. -/
theorem density_profile_starts_at_inlet_density (aa bb nn : ℝ) (haa : 0 < aa) (hbb : 0 < bb) (hnn : 0 < nn)
    (hne : 1 + bb * nn / aa * (1 - exp ((-aa) * 0)) ≠ 0) :
    nn * exp ((-aa) * 0) / (1 + bb * nn / aa * (1 - exp ((-aa) * 0))) = nn := by
  norm_num

/-- For x > 0, the factor f(x) = x/(eˣ − 1) in the delivery ceiling satisfies −x·f′(x)/f(x) = x + f(x) − 1. The left side is −d ln f/d ln x. -/
theorem negative_logarithmic_slope_of_ceiling_factor (xx ff : ℝ) (hxx : 0 < xx) (hne : exp xx - 1 ≠ 0) (hne1 : ff ≠ 0)
    (eff : ff = xx / (exp xx - 1)) :
    (-xx) * deriv (fun xx ↦ xx / (exp xx - 1)) xx / ff = xx + ff - 1 := by
  subst eff
  have hder : HasDerivAt (fun xx ↦ xx / (exp xx - 1)) _ xx :=
    (hasDerivAt_id' _).fun_div ((hasDerivAt_id' _).exp.sub_const 1) hne
  rw [hder.deriv]
  field_simp
  ring

end DecayOfHydrogenAtomDensityIn
